import Mathlib

/-!
# Chlorine coverage in SiGe growth from dichlorosilane and germane

Si₁₋ₓGeₓ grows steadily from SiH₂Cl₂ and GeH₄, which adsorb irreversibly on two vacant sites. Per site, Rs is the growth rate, kcs·tHs·tCs the HCl desorption rate and khs·tHs/2 the H₂ desorption rate; tHs and tCs are the hydrogen and chlorine coverages, xs the germanium fraction.

At fixed precursor ratio, Rs = B·p·(1 − Rs/R∞)², with germane pressure p, low-pressure slope B and saturation rate R∞; cs = B·p/R∞ and us = Rs/R∞. With kaps = khs/(2·kcs) assumed independent of composition, growth requires xs > kaps/(1 + kaps).

Two runs at equal composition have growth rates Ra, Rb and germane pressures pa, pb; hs is the second run's hydrogen coverage. With rs = Ra/Rb and qs = √(Rb·pa/(Ra·pb)), Gs = (1 − qs·rs)/(1 − qs) is R∞/Rb, tCi = 1 − hs·Gs is the inferred chlorine coverage, and mms = hs·Gs/tCi.
-/

open Real

namespace ChlorineCoverageInSigeGrowthFrom

/-- With the coverages tCs = (khs/(2·kcs))·(1 − xs)/xs and tHs = 4·xs·Rs/khs, the HCl desorption rate equals the chlorine supply from dichlorosilane, 2·(1 − xs)·Rs. -/
theorem coverages_satisfy_chlorine_balance (xs Rs khs kcs tCs tHs : ℝ) (hxs : 0 < xs) (hRs : 0 < Rs) (hkhs : 0 < khs)
    (hkcs : 0 < kcs) (etCs : tCs = khs / (2 * kcs) * (1 - xs) / xs)
    (etHs : tHs = 4 * xs * Rs / khs) :
    kcs * tHs * tCs = 2 * (1 - xs) * Rs := by
  subst etHs etCs
  field_simp
  ring

/-- With the coverages tCs = (khs/(2·kcs))·(1 − xs)/xs and tHs = 4·xs·Rs/khs, hydrogen atoms leave as HCl and H₂ at the rate at which they arrive: 2·(1 − xs)·Rs from dichlorosilane plus 4·xs·Rs from germane. -/
theorem coverages_satisfy_hydrogen_balance (xs Rs khs kcs tCs tHs : ℝ) (hxs : 0 < xs) (hRs : 0 < Rs) (hkhs : 0 < khs)
    (hkcs : 0 < kcs) (etCs : tCs = khs / (2 * kcs) * (1 - xs) / xs)
    (etHs : tHs = 4 * xs * Rs / khs) :
    kcs * tHs * tCs + 2 * (khs * tHs / 2) = 2 * (1 - xs) * Rs + 4 * xs * Rs := by
  subst etHs etCs
  field_simp
  ring

/-- For a positive reduced pressure cs, the reduced growth rate us = (2·cs + 1 − √(4·cs + 1))/(2·cs) satisfies the rate law cs·(1 − us)² = us. -/
theorem reduced_growth_rate_solves_two_site_rate_law (cs us : ℝ) (hcs : 0 < cs) (eus : us = (2 * cs + 1 - √(4 * cs + 1)) / (2 * cs)) :
    cs * (1 - us) ^ 2 = us := by
  subst eus
  grind

/-- At fixed growth rates and pressures, the logarithmic sensitivity of the inferred chlorine coverage to the hydrogen coverage, (hs/tCi)·∂tCi/∂hs, equals −mms. -/
theorem log_sensitivity_of_chlorine_coverage_to_hydrogen_reading (hs Ra Rb pa pb qs rs Gs tCi mms : ℝ) (hhs : 0 < hs) (hRa : 0 < Ra) (hRb : 0 < Rb)
    (hpa : 0 < pa) (hpb : 0 < pb) (hne : 1 - qs ≠ 0) (hne1 : tCi ≠ 0)
    (hne2 : 1 - √(Rb * pa / (Ra * pb)) ≠ 0) (eqs : qs = √(Rb * pa / (Ra * pb)))
    (ers : rs = Ra / Rb) (eGs : Gs = (1 - qs * rs) / (1 - qs)) (etCi : tCi = 1 - hs * Gs)
    (emms : mms = hs * Gs / tCi) :
    hs * deriv (fun hs ↦ 1 - hs * ((1 - √(Rb * pa / (Ra * pb)) * (Ra / Rb)) / (1 - √(Rb * pa / (Ra * pb))))) hs / tCi = -mms := by
  subst emms etCi eGs ers eqs
  have hder : HasDerivAt (fun hs ↦ 1 - hs * ((1 - √(Rb * pa / (Ra * pb)) * (Ra / Rb)) / (1 - √(Rb * pa / (Ra * pb))))) _ hs :=
    ((hasDerivAt_id' _).mul_const ((1 - √(Rb * pa / (Ra * pb)) * (Ra / Rb)) / (1 - √(Rb * pa / (Ra * pb))))).const_sub 1
  rw [hder.deriv]
  ring

/-- For positive kaps, the threshold germanium fraction x_c = kaps/(1 + kaps) satisfies kaps·dx_c/dkaps = x_c·(1 − x_c). -/
theorem derivative_of_threshold_germanium_fraction (kaps : ℝ) (hkaps : 0 < kaps) :
    kaps * deriv (fun kaps ↦ kaps / (1 + kaps)) kaps = kaps / (1 + kaps) * (1 - kaps / (1 + kaps)) := by
  have hder : HasDerivAt (fun kaps ↦ kaps / (1 + kaps)) _ kaps :=
    (hasDerivAt_id' _).fun_div ((hasDerivAt_id' _).const_add 1) (by positivity)
  rw [hder.deriv]
  field_simp

end ChlorineCoverageInSigeGrowthFrom
